import Mathlib

/-!
# Molecular quadrupole moment from rotational g values and magnetisability

Consider a neutral closed-shell molecule with principal axes a, b, c through its centre of mass. Per axis, an, bn, cn are ΣZa², ΣZb², ΣZc² over nuclei (charge numbers Z); ae, be, ce are ⟨Σa²⟩, ⟨Σb²⟩, ⟨Σc²⟩ over electrons; sa, sb, sc are the paramagnetic sums Σ|⟨n|L|0⟩|²/(Eₙ−E₀) over excited states (L: angular momentum component); ga, gb, gc are products gI of g value and moment of inertia; xa, xb, xc are magnetisabilities. The expressions for gI and magnetisability are premises. e1 is the elementary charge, m1 the electron mass, M1 the proton mass.

For a linear Σ-state molecule, xpar and xperp are the parallel and perpendicular magnetisabilities, bb is the magnetic field, and x = cos θ, with θ between axis and field. Its quadrupole moment is u − v, where u = e1·gI/M1 and v = 4·m1·(xpar−xperp)/e1; w is a fractional revision of the field calibration.
-/

open Real

namespace MolecularQuadrupoleMomentFromRotationalG

/-- Given the expressions for the products gI and the magnetisabilities, the paramagnetic sums cancel in −(e1/(2·M1))·(2·ga − gb − gc) − (2·m1/e1)·(2·xa − xb − xc). This combination equals the quadrupole moment of nuclei and electrons along axis a, e1·(2(an − ae) − (bn − be) − (cn − ce))/2. -/
theorem quadrupole_moment_from_g_values_and_magnetisabilities (e1 m1 M1 an bn cn ae be ce sa sb sc ga gb gc xa xb xc : ℝ) (he1 : 0 < e1) (hm1 : 0 < m1)
    (hM1 : 0 < M1) (han : 0 < an) (hbn : 0 < bn) (hcn : 0 < cn) (hae : 0 < ae) (hbe : 0 < be)
    (hce : 0 < ce) (hsa : 0 < sa) (hsb : 0 < sb) (hsc : 0 < sc)
    (ega : ga = M1 * (bn + cn) - 2 * M1 * sa / m1)
    (egb : gb = M1 * (an + cn) - 2 * M1 * sb / m1)
    (egc : gc = M1 * (an + bn) - 2 * M1 * sc / m1)
    (exa : xa = (-e1 ^ 2) * (be + ce) / (4 * m1) + e1 ^ 2 * sa / (2 * m1 ^ 2))
    (exb : xb = (-e1 ^ 2) * (ae + ce) / (4 * m1) + e1 ^ 2 * sb / (2 * m1 ^ 2))
    (exc : xc = (-e1 ^ 2) * (ae + be) / (4 * m1) + e1 ^ 2 * sc / (2 * m1 ^ 2)) :
    (-(e1 / (2 * M1))) * (2 * ga - gb - gc) - 2 * m1 / e1 * (2 * xa - xb - xc) = e1 * (2 * (an - ae) - (bn - be) - (cn - ce)) / 2 := by
  subst exc exb exa egc egb ega
  field_simp
  ring

/-- The quadratic Zeeman energy of a linear molecule, stated here for positive xpar, xperp and bb, is the sum of the isotropic part −bb²·(xpar + 2·xperp)/6 and the orientation-dependent part −(xpar − xperp)·bb²·P₂(x)/3, where P₂(x) = (3x² − 1)/2. -/
theorem quadratic_zeeman_energy_splits_into_isotropic_and_p2_parts (x xpar xperp bb : ℝ) (hxpar : 0 < xpar) (hxperp : 0 < xperp) (hbb : 0 < bb) :
    (-bb ^ 2) * (xperp + (xpar - xperp) * x ^ 2) / 2 = (-bb ^ 2) * (xpar + 2 * xperp) / 6 - (xpar - xperp) * bb ^ 2 * (3 * x ^ 2 - 1) / 6 := by
  ring

/-- With the Zeeman readings fixed and the field value revised by the factor 1 + w, the inferred quadrupole moment is taken as u/(1 + w) − v/(1 + w)². For positive u and v, its derivative with respect to w at w = 0 is 2v − u. -/
theorem quadrupole_moment_derivative_under_field_recalibration (u v : ℝ) (hu : 0 < u) (hv : 0 < v) (hne : (1 + 0) ^ 2 ≠ 0) :
    deriv (fun w ↦ u / (1 + w) - v / (1 + w) ^ 2) 0 = 2 * v - u := by
  have hder : HasDerivAt (fun w ↦ u / (1 + w) - v / (1 + w) ^ 2) _ 0 :=
    ((hasDerivAt_const _ u).fun_div ((hasDerivAt_id' _).const_add 1) (by positivity)).fun_sub ((hasDerivAt_const _ v).fun_div (((hasDerivAt_id' _).const_add 1).fun_pow 2) (by positivity))
  rw [hder.deriv]
  ring

end MolecularQuadrupoleMomentFromRotationalG
